import Mathlib

/-!
# Series-resistance correction of transistor transconductance and the square-law channel

A transistor in steady state is probed through constant source and drain resistances rs and rd, without gate current, body current or body effect. The readings am and ad are the current's derivatives with respect to the applied gate and drain voltages vg and vd. With den = 1−am·rs−ad·(rs+rd), the intrinsic transconductance and output conductance are g_m = am/den and g_d = ad/den. The feedback factor is 1/den = 1+g_m·rs+g_d·(rs+rd).

The square-law channel model has internal gate–source and drain–source voltages xg and xd, gain factor kk, threshold voltage vt, coefficient sg for threshold lowering by the drain, and overdrive ov = xg−vt+sg·xd. For positive overdrive its current is kk·(ov·xd−xd²/2) on the triode branch and kk·ov²/2 in saturation. With rstar = rs+sg·(rs+rd) and the resistance-free overdrive w0 = vg−vt+sg·vd, the overdrive uu at a saturated operating point is the positive root of kk·rstar·uu²/2+uu = w0.
-/

open Real

namespace SeriesResistanceCorrectionOfTransistorTransconductance

/-- At fixed readings and fixed drain resistance, the logarithmic derivative of the corrected transconductance am/den with respect to the source resistance rs is am/den + ad/den, that is g_m + g_d. -/
theorem corrected_transconductance_log_deriv_source_resistance (rs rd am ad den : ℝ) (hrs : 0 < rs) (hrd : 0 < rd) (ham : 0 < am) (had : 0 < ad)
    (hne : am / den ≠ 0) (hne1 : 1 - am * rs - ad * (rs + rd) ≠ 0) (hne2 : den ≠ 0)
    (eden : den = 1 - am * rs - ad * (rs + rd)) :
    deriv (fun rs ↦ am / (1 - am * rs - ad * (rs + rd))) rs / (am / den) = am / den + ad / den := by
  subst eden
  have hder : HasDerivAt (fun rs ↦ am / (1 - am * rs - ad * (rs + rd))) _ rs :=
    (hasDerivAt_const _ am).fun_div ((((hasDerivAt_id' _).const_mul am).const_sub 1).fun_sub (((hasDerivAt_id' _).add_const rd).const_mul ad)) hne1
  rw [hder.deriv]
  field_simp
  ring

/-- At fixed readings and fixed source resistance, the logarithmic derivative of the corrected transconductance am/den with respect to the drain resistance rd is ad/den, that is g_d. -/
theorem corrected_transconductance_log_deriv_drain_resistance (rs rd am ad den : ℝ) (hrs : 0 < rs) (hrd : 0 < rd) (ham : 0 < am) (had : 0 < ad)
    (hne : am / den ≠ 0) (hne1 : 1 - am * rs - ad * (rs + rd) ≠ 0) (hne2 : den ≠ 0)
    (eden : den = 1 - am * rs - ad * (rs + rd)) :
    deriv (fun rd ↦ am / (1 - am * rs - ad * (rs + rd))) rd / (am / den) = ad / den := by
  subst eden
  have hder : HasDerivAt (fun rd ↦ am / (1 - am * rs - ad * (rs + rd))) _ rd :=
    (hasDerivAt_const _ am).fun_div ((((hasDerivAt_id' _).const_add rs).const_mul ad).const_sub (1 - am * rs)) hne1
  rw [hder.deriv]
  field_simp
  ring

/-- The derivative of the triode current with respect to the internal gate–source voltage xg, at fixed xd, is kk·xd. -/
theorem triode_transconductance (kk sg xd xg vt : ℝ) (hkk : 0 < kk) (hsg : 0 < sg) (hxd : 0 < xd) (hxg : 0 < xg)
    (hvt : 0 < vt) :
    deriv (fun xg ↦ kk * ((xg - vt + sg * xd) * xd - xd ^ 2 / 2)) xg = kk * xd := by
  have hder : HasDerivAt (fun xg ↦ kk * ((xg - vt + sg * xd) * xd - xd ^ 2 / 2)) _ xg :=
    (((((hasDerivAt_id' _).sub_const vt).add_const (sg * xd)).mul_const xd).sub_const (xd ^ 2 / 2)).const_mul kk
  rw [hder.deriv]
  ring

/-- The derivative of the triode current with respect to the internal drain–source voltage xd, at fixed xg, is kk·(ov − (1 − sg)·xd). -/
theorem triode_output_conductance (kk sg xd xg vt ov : ℝ) (hkk : 0 < kk) (hsg : 0 < sg) (hxd : 0 < xd) (hxg : 0 < xg)
    (hvt : 0 < vt) (eov : ov = xg - vt + sg * xd) :
    deriv (fun xd ↦ kk * ((xg - vt + sg * xd) * xd - xd ^ 2 / 2)) xd = kk * (ov - (1 - sg) * xd) := by
  subst eov
  have hder : HasDerivAt (fun xd ↦ kk * ((xg - vt + sg * xd) * xd - xd ^ 2 / 2)) _ xd :=
    (((((hasDerivAt_id' _).const_mul sg).const_add (xg - vt)).fun_mul (hasDerivAt_id' _)).fun_sub (((hasDerivAt_id' _).fun_pow 2).div_const 2)).const_mul kk
  rw [hder.deriv]
  ring

/-- The derivative of the saturation current with respect to the internal gate–source voltage xg, at fixed xd, is kk·ov. -/
theorem saturation_transconductance (kk sg xd xg vt ov : ℝ) (hkk : 0 < kk) (hsg : 0 < sg) (hxd : 0 < xd) (hxg : 0 < xg)
    (hvt : 0 < vt) (eov : ov = xg - vt + sg * xd) :
    deriv (fun xg ↦ kk * (xg - vt + sg * xd) ^ 2 / 2) xg = kk * ov := by
  subst eov
  have hder : HasDerivAt (fun xg ↦ kk * (xg - vt + sg * xd) ^ 2 / 2) _ xg :=
    (((((hasDerivAt_id' _).sub_const vt).add_const (sg * xd)).fun_pow 2).const_mul kk).div_const 2
  rw [hder.deriv]
  ring

/-- The derivative of the saturation current with respect to the internal drain–source voltage xd, at fixed xg, is sg·kk·ov. -/
theorem saturation_output_conductance (kk sg xd xg vt ov : ℝ) (hkk : 0 < kk) (hsg : 0 < sg) (hxd : 0 < xd) (hxg : 0 < xg)
    (hvt : 0 < vt) (eov : ov = xg - vt + sg * xd) :
    deriv (fun xd ↦ kk * (xg - vt + sg * xd) ^ 2 / 2) xd = sg * kk * ov := by
  subst eov
  have hder : HasDerivAt (fun xd ↦ kk * (xg - vt + sg * xd) ^ 2 / 2) _ xd :=
    (((((hasDerivAt_id' _).const_mul sg).const_add (xg - vt)).fun_pow 2).const_mul kk).div_const 2
  rw [hder.deriv]
  ring

/-- For the overdrive uu = (√(1 + 2·kk·rstar·w0) − 1)/(kk·rstar), the feedback factor formed with the saturation conductances g_m = kk·uu and g_d = sg·kk·uu equals √(1 + 2·kk·rstar·w0). -/
theorem saturation_feedback_factor_eq_sqrt (kk rs rd sg vd vg vt rstar w0 uu : ℝ) (hkk : 0 < kk) (hrs : 0 < rs) (hrd : 0 < rd)
    (hsg : 0 < sg) (hvd : 0 < vd) (hvg : 0 < vg) (hvt : 0 < vt)
    (erstar : rstar = rs + sg * (rs + rd)) (ew0 : w0 = vg - vt + sg * vd)
    (euu : uu = (√(1 + 2 * kk * rstar * w0) - 1) / (kk * rstar)) :
    1 + kk * uu * rs + sg * kk * uu * (rs + rd) = √(1 + 2 * kk * rstar * w0) := by
  subst euu ew0 erstar
  field_simp
  ring

end SeriesResistanceCorrectionOfTransistorTransconductance
